import Mathlib

/-!
# Metal–proton competition for silanol sites on a charged oxide surface

Metal ions of charge number z compete with protons for silanol sites on oxidised silicon: SiOH + Mᶻ⁺ ⇌ SiOM⁽ᶻ⁻¹⁾⁺ + H⁺ (constant K) and SiOH ⇌ SiO⁻ + H⁺ (constant ka). The bulk solution is ideal; hh is its proton concentration, and km = K[M] is K times its free metal-ion concentration. The reduced potential is y = eψ/(k_B T), with ψ the potential at the sites relative to the bulk. Mass action with Boltzmann factors gives SiOH, SiO⁻ and SiOM the weights hh, ka·exp(y) and km·exp(−(z−1)y), whose sum is Dy. The fraction of sites holding metal (the coverage) is th, and the SiO⁻ fraction is al. The mean site charge, in units of e, is q = (z−1)·th − al, and its variance is v = (z−1)²·th + al − q². The parameters hh, ka, km and z are positive and held fixed in derivatives.
-/

open Real

namespace MetalProtonCompetitionForSilanolSites

/-- At y = 0, the metal coverage equals km/(hh + ka + km), the proton-competition isotherm that ignores surface charge. -/
theorem coverage_at_zero_potential_eq_uncorrected_isotherm (hh ka km z : ℝ) (hhh : 0 < hh) (hka : 0 < ka) (hkm : 0 < km) (hz : 0 < z) :
    km * exp ((-(z - 1)) * 0) / (hh + ka * exp 0 + km * exp ((-(z - 1)) * 0)) = km / (hh + ka + km) := by
  norm_num

/-- The derivative of the logarithm of the metal coverage with respect to the reduced potential y equals the mean site charge q minus the charge z − 1 of a site holding metal. -/
theorem deriv_log_coverage_eq_mean_charge_sub_metal_site_charge (y hh ka km z Dy al th q : ℝ) (hhh : 0 < hh) (hka : 0 < ka) (hkm : 0 < km) (hz : 0 < z)
    (eDy : Dy = hh + ka * exp y + km * exp ((-(z - 1)) * y)) (eal : al = ka * exp y / Dy)
    (eth : th = km * exp ((-(z - 1)) * y) / Dy) (eq : q = (z - 1) * th - al) :
    deriv (fun y ↦ log (km * exp ((-(z - 1)) * y) / (hh + ka * exp y + km * exp ((-(z - 1)) * y)))) y = q - (z - 1) := by
  subst eq eth eal eDy
  have hder : HasDerivAt (fun y ↦ log (km * exp ((-(z - 1)) * y) / (hh + ka * exp y + km * exp ((-(z - 1)) * y)))) _ y :=
    ((((hasDerivAt_id' _).const_mul (-(z - 1))).exp.const_mul km).fun_div ((((hasDerivAt_id' _).exp.const_mul ka).const_add hh).fun_add (((hasDerivAt_id' _).const_mul (-(z - 1))).exp.const_mul km)) (by positivity)).log (by positivity)
  rw [hder.deriv]
  field_simp
  ring

/-- The derivative of the mean site charge with respect to the reduced potential y equals −v, the negative of the variance of the site charge. -/
theorem deriv_mean_site_charge_eq_neg_variance (y hh ka km z Dy al th q v : ℝ) (hhh : 0 < hh) (hka : 0 < ka) (hkm : 0 < km) (hz : 0 < z)
    (eDy : Dy = hh + ka * exp y + km * exp ((-(z - 1)) * y)) (eal : al = ka * exp y / Dy)
    (eth : th = km * exp ((-(z - 1)) * y) / Dy) (eq : q = (z - 1) * th - al)
    (ev : v = (z - 1) ^ 2 * th + al - q ^ 2) :
    deriv (fun y ↦ (z - 1) * (km * exp ((-(z - 1)) * y) / (hh + ka * exp y + km * exp ((-(z - 1)) * y))) - ka * exp y / (hh + ka * exp y + km * exp ((-(z - 1)) * y))) y = -v := by
  subst ev eq eth eal eDy
  have hder : HasDerivAt (fun y ↦ (z - 1) * (km * exp ((-(z - 1)) * y) / (hh + ka * exp y + km * exp ((-(z - 1)) * y))) - ka * exp y / (hh + ka * exp y + km * exp ((-(z - 1)) * y))) _ y :=
    (((((hasDerivAt_id' _).const_mul (-(z - 1))).exp.const_mul km).fun_div ((((hasDerivAt_id' _).exp.const_mul ka).const_add hh).fun_add (((hasDerivAt_id' _).const_mul (-(z - 1))).exp.const_mul km)) (by positivity)).const_mul (z - 1)).fun_sub (((hasDerivAt_id' _).exp.const_mul ka).fun_div ((((hasDerivAt_id' _).exp.const_mul ka).const_add hh).fun_add (((hasDerivAt_id' _).const_mul (-(z - 1))).exp.const_mul km)) (by positivity))
  rw [hder.deriv]
  field_simp
  ring

end MetalProtonCompetitionForSilanolSites
